import Mathlib

/-!
# Correlation factor for vacancies and Haven ratio for collinear interstitialcies

Ions in a cubic crystal diffuse by means of dilute defects.

For vacancies on a lattice with z nearest neighbours, the correlation factor is (1 + c)/(1 − c), where c is the mean cosine of the angle between successive tracer jumps. The premise is c = −1/(z − 1). It assumes that, for a free random walk of the vacancy from its site just after a tracer jump, the mean net flow into the tracer's site through the direct bond leaves equally through the other z − 1 bonds.

In a collinear interstitialcy in the rock-salt structure, each event moves two ions by the same vector of length rr. The event rate along each of the four bonds at a defect is nu, and the correlation factor is 1 − 1/3. The Haven ratio is the tracer diffusion coefficient divided by the charge diffusion coefficient; their common factor, defects per mobile ion, is omitted.
-/

open Real

namespace CorrelationFactorForVacanciesAndHaven

/-- For a mean cosine of −1/(z − 1) between successive tracer jumps, the vacancy correlation factor equals 1 − 2/z. -/
theorem vacancy_correlation_factor_of_mean_cosine (z : ℝ) (hz : 0 < z) (hne : 1 + 1 / (z - 1) ≠ 0) (hne1 : z - 1 ≠ 0) :
    (1 - 1 / (z - 1)) / (1 + 1 / (z - 1)) = 1 - 2 / z := by
  grind

/-- With the correlation factor 1 − 1/3 and two ions moved per event, the ratio of the tracer diffusion coefficient to the charge diffusion coefficient is 1/3. -/
theorem collinear_interstitialcy_haven_ratio_eq_one_third (nu rr : ℝ) (hnu : 0 < nu) (hrr : 0 < rr) :
    (1 - 1 / 3) * (4 * nu * rr ^ 2 / 3) / (4 * nu * 2 ^ 2 * rr ^ 2 / 6) = 1 / 3 := by
  field_simp
  ring

end CorrelationFactorForVacanciesAndHaven
